import Mathlib

/-!
# Boron diffusion through a growing barrier oxide

Boron diffuses from a glass through an initially undoped planar oxide barrier into silicon, with constant diffusivity D. Oxide grows on the silicon side at constant rate w, so the thickness at time t is a + w·t, where a is the initial thickness. The coordinate x is the distance from the glass. The boron concentration is Cg at the glass side and zero at the silicon side, or ep·Cg if a residual fraction ep remains. The quasi-steady approximation takes the profile as linear in x. The Péclet number is Pe = w(a + w·t)/D.

With zero concentration at the silicon side, the quasi-steady dose is (D·Cg/w)·ln(1 + u), where u = w·t/a. It is at least D·Cg·t/(a + w·t) and exceeds the exact dose by at most Δ = Cg(a + 2w·t)/6; these dose results are background, not proved here. All variables are positive; log is the natural logarithm.
-/

open Real

namespace BoronDiffusionThroughAGrowingBarrier

/-- The linear profile Cg(1 − x/(a + w·t)) carries the diffusive flux D·Cg/(a + w·t). -/
theorem quasi_steady_flux (x t a w D Cg : ℝ) (hx : 0 < x) (ht : 0 < t) (ha : 0 < a) (hw : 0 < w) (hD : 0 < D)
    (hCg : 0 < Cg) :
    (-D) * deriv (fun x ↦ Cg * (1 - x / (a + w * t))) x = D * Cg / (a + w * t) := by
  have hder : HasDerivAt (fun x ↦ Cg * (1 - x / (a + w * t))) _ x :=
    (((hasDerivAt_id' _).div_const (a + w * t)).const_sub 1).const_mul Cg
  rw [hder.deriv]
  ring

/-- For the linear profile falling from Cg to ep·Cg across the barrier, the diffusive flux minus the term w·ep·Cg for boron left in the new oxide equals D·Cg/(a + w·t) times (1 − ep − ep·Pe). -/
theorem quasi_steady_flux_with_residual_concentration (x t a w D Cg ep : ℝ) (hx : 0 < x) (ht : 0 < t) (ha : 0 < a) (hw : 0 < w) (hD : 0 < D)
    (hCg : 0 < Cg) (hep : 0 < ep) :
    (-D) * deriv (fun x ↦ Cg * (1 - (1 - ep) * x / (a + w * t))) x - w * ep * Cg = D * Cg / (a + w * t) * (1 - ep - ep * w * (a + w * t) / D) := by
  have hder : HasDerivAt (fun x ↦ Cg * (1 - (1 - ep) * x / (a + w * t))) _ x :=
    ((((hasDerivAt_id' _).const_mul (1 - ep)).div_const (a + w * t)).const_sub 1).const_mul Cg
  rw [hder.deriv]
  field_simp

/-- At fixed position x, the time derivative of the linear profile Cg(1 − x/(a + w·t)) is Cg·w·x/(a + w·t)². -/
theorem quasi_steady_profile_time_derivative (x t a w Cg : ℝ) (hx : 0 < x) (ht : 0 < t) (ha : 0 < a) (hw : 0 < w) (hCg : 0 < Cg) :
    deriv (fun t ↦ Cg * (1 - x / (a + w * t))) t = Cg * w * x / (a + w * t) ^ 2 := by
  have hder : HasDerivAt (fun t ↦ Cg * (1 - x / (a + w * t))) _ t :=
    (((hasDerivAt_const _ x).fun_div (((hasDerivAt_id' _).const_mul w).const_add a) (by positivity)).const_sub 1).const_mul Cg
  rw [hder.deriv]
  ring

/-- The expression (a + 2w·t)(a + w·t)/(6D·t), which is Δ divided by D·Cg·t/(a + w·t), equals the sum of the start-up term a²/(6D·t) and the two growth terms w·a/(6D) and w(a + w·t)/(3D). -/
theorem relative_error_bound_splits_into_three_terms (t a w D : ℝ) (ht : 0 < t) (ha : 0 < a) (hw : 0 < w) (hD : 0 < D) :
    (a + 2 * w * t) * (a + w * t) / (6 * D * t) = a ^ 2 / (6 * D * t) + w * a / (6 * D) + w * (a + w * t) / (3 * D) := by
  field_simp
  ring

/-- The function S(u) = u/((1 + u)·ln(1 + u)), the logarithmic sensitivity of the quasi-steady dose to time, has the derivative dS/du = (ln(1 + u) − u)/((1 + u)·ln(1 + u))² for u > 0, with the denominators assumed nonzero. -/
theorem dose_sensitivity_derivative (u : ℝ) (hu : 0 < u) (hne : (1 + u) * log (1 + u) ≠ 0)
    (hne1 : ((1 + u) * log (1 + u)) ^ 2 ≠ 0) :
    deriv (fun u ↦ u / ((1 + u) * log (1 + u))) u = (log (1 + u) - u) / ((1 + u) * log (1 + u)) ^ 2 := by
  have hder : HasDerivAt (fun u ↦ u / ((1 + u) * log (1 + u))) _ u :=
    (hasDerivAt_id' _).fun_div (((hasDerivAt_id' _).const_add 1).fun_mul (((hasDerivAt_id' _).const_add 1).log (by positivity))) hne
  rw [hder.deriv]
  field_simp
  ring

end BoronDiffusionThroughAGrowingBarrier
